import Mathlib

/-!
# Spin projection factors for the two levels of a core shell with one electron missing

A core shell with one electron missing has total orbital angular momentum l and total spin 1/2. Spin-orbit coupling gives it two levels, with total angular momentum j = l + 1/2 and j = l − 1/2. Within one level, the projection theorem replaces the spin vector 𝐬 of the core shell by g_j 𝐣, where g_j = [j(j + 1) + 3/4 − l(l + 1)] / [2j(j + 1)]. This formula is the premise here. Angular momenta are in units of ħ. In the theorems, el is the orbital quantum number l, taken as a positive real number.
-/

open Real

namespace SpinProjectionFactorsForTheTwo

/-- For j = l + 1/2, the projection factor g_j equals 1/(2l + 1). -/
theorem spin_projection_factor_of_j_eq_l_add_half (el : ℝ) (hel : 0 < el) :
    ((el + 1 / 2) * (el + 3 / 2) + 3 / 4 - el * (el + 1)) / (2 * (el + 1 / 2) * (el + 3 / 2)) = 1 / (2 * el + 1) := by
  field_simp
  ring

/-- For j = l − 1/2 with j ≠ 0, the projection factor g_j equals −1/(2l + 1). -/
theorem spin_projection_factor_of_j_eq_l_sub_half (el : ℝ) (hel : 0 < el) (hne : 2 * (el - 1 / 2) * (el + 1 / 2) ≠ 0) :
    ((el - 1 / 2) * (el + 1 / 2) + 3 / 4 - el * (el + 1)) / (2 * (el - 1 / 2) * (el + 1 / 2)) = (-1) / (2 * el + 1) := by
  grind

end SpinProjectionFactorsForTheTwo
